import Mathlib

/-!
# Electron transit time through a transistor base with finite exit velocity

Independent electrons cross a uniform, field-free base without recombining, from emitter (x = 0) to collector (x = Lb). Dn is the diffusion coefficient, ve the exit velocity (flux over density at the collector), Phi the steady flux, tauS the transit time (stored charge over current), and WsS the crossover width 2·Dn/ve.

For signals varying as exp(sg·t), here with real positive sg, κ denotes the spatial decay constant. The inverse transport factor (emitter-edge over collector-edge flux) is cosh(κ·Lb) + sg·sinh(κ·Lb)/(κ·ve). For diffusion it is called g1, and κ = rr/√Dn with rr = √sg.

In the flight model an electron moves at speed vv, reverses randomly with mean free path lam, and reflects at the emitter. At the collector it exits with probability pp, otherwise turning back. T0S is its mean exit time starting from the emitter.
-/

open Real

namespace ElectronTransitTimeThroughATransistor

/-- The transit time tauS = Lb²/(2·Dn) + Lb/ve can be written as Lb·(Lb + WsS)/(2·Dn). -/
theorem transit_time_in_terms_of_crossover_width (Lb Dn ve WsS tauS : ℝ) (hLb : 0 < Lb) (hDn : 0 < Dn) (hve : 0 < ve)
    (eWsS : WsS = 2 * Dn / ve) (etauS : tauS = Lb ^ 2 / (2 * Dn) + Lb / ve) :
    Lb * (Lb + WsS) / (2 * Dn) = tauS := by
  subst etauS eWsS
  field_simp

/-- For the density profile n(x) = Phi/ve + Phi·(Lb − x)/Dn, the diffusion flux −Dn·dn/dx equals Phi at every x > 0. -/
theorem linear_density_profile_carries_constant_flux (x Lb Dn ve Phi : ℝ) (hx : 0 < x) (hLb : 0 < Lb) (hDn : 0 < Dn) (hve : 0 < ve)
    (hPhi : 0 < Phi) :
    (-Dn) * deriv (fun x ↦ Phi / ve + Phi * (Lb - x) / Dn) x = Phi := by
  have hder : HasDerivAt (fun x ↦ Phi / ve + Phi * (Lb - x) / Dn) _ x :=
    ((((hasDerivAt_id' _).const_sub Lb).const_mul Phi).div_const Dn).const_add (Phi / ve)
  rw [hder.deriv]
  field_simp

/-- For the density profile n(x) = Phi/ve + Phi·(Lb − x)/Dn, the exit velocity times the density at the collector edge equals the flux: ve·n(Lb) = Phi. -/
theorem linear_density_profile_meets_exit_condition (Lb Dn ve Phi : ℝ) (hLb : 0 < Lb) (hDn : 0 < Dn) (hve : 0 < ve) (hPhi : 0 < Phi) :
    ve * (Phi / ve + Phi * (Lb - Lb) / Dn) = Phi := by
  field_simp
  ring

/-- For the density profile n(x) = Phi/ve + Phi·(Lb − x)/Dn, the ratio n(Lb)/n(0) of the densities at the collector and emitter edges is WsS/(WsS + 2·Lb). -/
theorem collector_to_emitter_density_ratio (Lb Dn ve Phi WsS : ℝ) (hLb : 0 < Lb) (hDn : 0 < Dn) (hve : 0 < ve) (hPhi : 0 < Phi)
    (hne : Phi / ve + Phi * (Lb - 0) / Dn ≠ 0) (eWsS : WsS = 2 * Dn / ve) :
    (Phi / ve + Phi * (Lb - Lb) / Dn) / (Phi / ve + Phi * (Lb - 0) / Dn) = WsS / (WsS + 2 * Lb) := by
  subst eWsS
  grind

/-- With sg = rr² and the spatial decay constant κ = rr/√Dn of diffusion, the inverse transport factor equals g1 = cosh(rr·Lb/√Dn) + rr·√Dn·sinh(rr·Lb/√Dn)/ve. -/
theorem inverse_transport_factor_for_diffusion (Lb Dn ve rr g1 : ℝ) (hLb : 0 < Lb) (hDn : 0 < Dn) (hve : 0 < ve) (hrr : 0 < rr)
    (eg1 : g1 = cosh (rr * Lb / √Dn) + rr * √Dn * sinh (rr * Lb / √Dn) / ve) :
    cosh (rr / √Dn * Lb) + rr ^ 2 * sinh (rr / √Dn * Lb) / (rr / √Dn * ve) = g1 := by
  subst eg1
  field_simp

/-- If the spatial decay constant is κ = sg/ve, as in the flight model with no reversals inside the base and with pp = 1 (so that ve = vv), the inverse transport factor equals exp(sg·Lb/ve). -/
theorem inverse_transport_factor_exponential_when_decay_constant_is_sg_div_ve (Lb ve sg : ℝ) (hLb : 0 < Lb) (hve : 0 < ve) (hsg : 0 < sg) :
    cosh (sg / ve * Lb) + sg * sinh (sg / ve * Lb) / (sg / ve * ve) = exp (sg * Lb / ve) := by
  simp only [Real.sinh_eq, Real.cosh_eq, Real.tanh_eq_sinh_div_cosh]
  field_simp
  ring

/-- Take the mean remaining times T₊(x) = T₊(0) − x/vv − x²/(vv·lam) for motion toward the collector and T₋(x) = T₊(x) + 2·x/vv for motion away from it, with T₊(0) = Lb²/(vv·lam) + Lb/vv + ((1 − pp)/pp)·2·Lb/vv. They satisfy the reflection condition T₋(0) = T₊(0) at the emitter edge. -/
theorem mean_remaining_times_agree_at_emitter (Lb vv lam pp : ℝ) (hLb : 0 < Lb) (hvv : 0 < vv) (hlam : 0 < lam) (hpp : 0 < pp) :
    Lb ^ 2 / (vv * lam) + Lb / vv + (1 - pp) / pp * 2 * Lb / vv - 0 / vv - 0 ^ 2 / (vv * lam) + 2 * 0 / vv = Lb ^ 2 / (vv * lam) + Lb / vv + (1 - pp) / pp * 2 * Lb / vv - 0 / vv - 0 ^ 2 / (vv * lam) := by
  ring

/-- The same mean remaining times, T₊ toward the collector and T₋ away from it, satisfy the condition T₊(Lb) = (1 − pp)·T₋(Lb) at the collector edge. -/
theorem mean_remaining_times_meet_collector_condition (Lb vv lam pp : ℝ) (hLb : 0 < Lb) (hvv : 0 < vv) (hlam : 0 < lam) (hpp : 0 < pp) :
    Lb ^ 2 / (vv * lam) + Lb / vv + (1 - pp) / pp * 2 * Lb / vv - Lb / vv - Lb ^ 2 / (vv * lam) = (1 - pp) * (Lb ^ 2 / (vv * lam) + Lb / vv + (1 - pp) / pp * 2 * Lb / vv - Lb / vv - Lb ^ 2 / (vv * lam) + 2 * Lb / vv) := by
  field_simp
  ring

/-- With Dn = vv·lam/2 and ve = vv·pp/(2 − pp), the transit time Lb²/(2·Dn) + Lb/ve equals the flight model's mean exit time T0S = Lb²/(vv·lam) + Lb/vv + ((1 − pp)/pp)·2·Lb/vv. -/
theorem diffusion_transit_time_equals_flight_mean_exit_time (Lb vv lam pp T0S : ℝ) (hLb : 0 < Lb) (hvv : 0 < vv) (hlam : 0 < lam) (hpp : 0 < pp)
    (hne : vv * pp / (2 - pp) ≠ 0) (hne1 : 2 - pp ≠ 0)
    (eT0S : T0S = Lb ^ 2 / (vv * lam) + Lb / vv + (1 - pp) / pp * 2 * Lb / vv) :
    Lb ^ 2 / (2 * (vv * lam / 2)) + Lb / (vv * pp / (2 - pp)) = T0S := by
  subst eT0S
  field_simp
  ring

/-- With Dn = vv·lam/2 and ve = vv·pp/(2 − pp), the crossover width 2·Dn/ve equals (2 − pp)·lam/pp. -/
theorem crossover_width_in_terms_of_mean_free_path (vv lam pp : ℝ) (hvv : 0 < vv) (hlam : 0 < lam) (hpp : 0 < pp)
    (hne : vv * pp / (2 - pp) ≠ 0) (hne1 : 2 - pp ≠ 0) :
    2 * (vv * lam / 2) / (vv * pp / (2 - pp)) = (2 - pp) * lam / pp := by
  field_simp

end ElectronTransitTimeThroughATransistor
